import Mathlib

/-!
# Saturation of a silicon photomultiplier: slope of the response and width of the photon-number estimate

A silicon photomultiplier has Nc cells. A Poisson light pulse of mean photon number nn is spread evenly over them and detected with efficiency ef. All cells start charged and fire at most once per pulse; cross-talk, afterpulsing and dark counts are absent. The load x = ef·nn/Nc is the mean number of photons per cell able to start an avalanche.

The following expressions of this model are taken as given. The number of fired cells has mean Nc·(1 − exp(−x)) and variance Nc·exp(−x)·(1 − exp(−x)), and on average Nc·exp(−x) cells stay unfired. The relative loss L = 1 − (1 − exp(−x))/x is the fraction by which the mean count falls short of the linear response ef·nn. Estimating nn by inverting the mean response gives, to first order in the fluctuation of the unfired count, a relative standard deviation r with Nc·r² = (exp(x) − 1)/x².
-/

open Real

namespace SaturationOfASiliconPhotomultiplierSlope

/-- For positive nn, Nc and ef, the derivative of the mean number of fired cells, Nc·(1 − exp(−ef·nn/Nc)), with respect to the mean photon number nn is ef·exp(−ef·nn/Nc): the efficiency times the mean fraction of unfired cells. -/
theorem slope_of_saturation_curve (nn Nc ef : ℝ) (hnn : 0 < nn) (hNc : 0 < Nc) (hef : 0 < ef) :
    deriv (fun nn ↦ Nc * (1 - exp ((-ef) * nn / Nc))) nn = ef * exp ((-ef) * nn / Nc) := by
  have hder : HasDerivAt (fun nn ↦ Nc * (1 - exp ((-ef) * nn / Nc))) _ nn :=
    ((((hasDerivAt_id' _).const_mul (-ef)).div_const Nc).exp.const_sub 1).const_mul Nc
  rw [hder.deriv]
  field_simp

/-- For positive x and Nc, the variance Nc·exp(−x)·(1 − exp(−x)) of the cell count, divided by the square of the mean number Nc·exp(−x) of unfired cells, equals (exp(x) − 1)/Nc. -/
theorem relative_variance_of_unfired_cells (x Nc : ℝ) (hx : 0 < x) (hNc : 0 < Nc) :
    Nc * exp (-x) * (1 - exp (-x)) / (Nc * exp (-x)) ^ 2 = (exp x - 1) / Nc := by
  simp only [Real.exp_add, Real.exp_sub, Real.exp_neg]
  field_simp

/-- For positive load x, the derivative with respect to x of (exp(x) − 1)/x², the expression for Nc·r², equals (exp(x)/x²)·(2L − 1), where L = 1 − (1 − exp(−x))/x is the relative loss. -/
theorem derivative_of_scaled_squared_width_in_terms_of_loss (x : ℝ) (hx : 0 < x) :
    deriv (fun x ↦ (exp x - 1) / x ^ 2) x = exp x / x ^ 2 * (2 * (1 - (1 - exp (-x)) / x) - 1) := by
  have hder : HasDerivAt (fun x ↦ (exp x - 1) / x ^ 2) _ x :=
    ((hasDerivAt_id' _).exp.sub_const 1).fun_div ((hasDerivAt_id' _).fun_pow 2) (by positivity)
  rw [hder.deriv]
  simp only [Real.exp_add, Real.exp_sub, Real.exp_neg]
  field_simp
  ring

end SaturationOfASiliconPhotomultiplierSlope
